import Mathlib

/-!
# Temperature dependence of XeF₂ etching of polysilicon through two channels

XeF₂ strikes polysilicon at surface temperature T. The fraction of incident molecules consumed by etching is modelled as the sum of two channels, a·exp(d·x) + b·exp(−g·x), where x = 1/(kT) and k is the Boltzmann constant.

The first channel is reaction from a trapped precursor, with reaction much slower than desorption. Here d is the activation energy of desorption minus that of reaction, and a is the trapped fraction of the flux times the ratio of the reaction prefactor to the desorption prefactor. The second channel is activated, with activation energy g and prefactor b. Energies are per molecule. The quantities a, b, d and g are positive and do not depend on temperature.
-/

open Real

namespace TemperatureDependenceOfXefEtchingOf

/-- The derivative of the consumed fraction with respect to x = 1/(kT) is d times the precursor channel minus g times the activated channel. -/
theorem deriv_consumed_fraction_wrt_inverse_temperature (a b d g x : ℝ) (ha : 0 < a) (hb : 0 < b) (hd : 0 < d) (hg : 0 < g) (hx : 0 < x) :
    deriv (fun x ↦ a * exp (d * x) + b * exp ((-g) * x)) x = a * d * exp (d * x) - b * g * exp ((-g) * x) := by
  have hder : HasDerivAt (fun x ↦ a * exp (d * x) + b * exp ((-g) * x)) _ x :=
    (((hasDerivAt_id' _).const_mul d).exp.const_mul a).fun_add (((hasDerivAt_id' _).const_mul (-g)).exp.const_mul b)
  rw [hder.deriv]
  ring

/-- The local apparent activation energy, defined as minus the derivative of the logarithm of the consumed fraction with respect to x = 1/(kT), is g times the activated channel minus d times the precursor channel, divided by the sum of the two channels. -/
theorem local_apparent_activation_energy_eq (a b d g x : ℝ) (ha : 0 < a) (hb : 0 < b) (hd : 0 < d) (hg : 0 < g) (hx : 0 < x) :
    -deriv (fun x ↦ log (a * exp (d * x) + b * exp ((-g) * x))) x = (g * b * exp ((-g) * x) - d * a * exp (d * x)) / (a * exp (d * x) + b * exp ((-g) * x)) := by
  have hder : HasDerivAt (fun x ↦ log (a * exp (d * x) + b * exp ((-g) * x))) _ x :=
    ((((hasDerivAt_id' _).const_mul d).exp.const_mul a).fun_add (((hasDerivAt_id' _).const_mul (-g)).exp.const_mul b)).log (by positivity)
  rw [hder.deriv]
  ring

end TemperatureDependenceOfXefEtchingOf
